import Mathlib

/-!
# Interface reflectances of a transparent coating between a photoresist and an absorbing substrate

Monochromatic light passes at normal incidence from a photoresist through a transparent coating into an absorbing substrate. The interfaces are plane, and all media are linear, homogeneous, isotropic and nonmagnetic. The resist has the real refractive index p, the coating has the real index s, and the substrate has the complex index v + iy, with extinction coefficient y. All four numbers are positive. The amplitude reflection coefficient of the resist–coating interface is f12 = (p − s)/(p + s), so its reflectance is f12². The reflectance of the coating–substrate interface is ((s − v)² + y²)/((s + v)² + y²). A transparent coating can cancel the wave returning into the resist only if these two reflectances are equal. The theorems are algebraic identities for these reflectances.
-/

open Real

namespace InterfaceReflectancesOfATransparentCoating

/-- One minus the reflectance f12² of the interface between the resist and the transparent coating equals 4ps/(p + s)². -/
theorem one_sub_top_interface_reflectance (p s f12 : ℝ) (hp : 0 < p) (hs : 0 < s) (ef12 : f12 = (p - s) / (p + s)) :
    1 - f12 ^ 2 = 4 * p * s / (p + s) ^ 2 := by
  subst ef12
  field_simp
  ring

/-- For p ≠ v, the reflectance of the resist–coating interface minus that of the coating–substrate interface equals s² − (pv − py²/(p − v)) multiplied by the factor −4s(p − v)/((s + p)²((s + v)² + y²)). -/
theorem interface_reflectance_difference_factorization (p s v y f12 : ℝ) (hp : 0 < p) (hs : 0 < s) (hv : 0 < v) (hy : 0 < y) (hne : p - v ≠ 0)
    (ef12 : f12 = (p - s) / (p + s)) :
    f12 ^ 2 - ((s - v) ^ 2 + y ^ 2) / ((s + v) ^ 2 + y ^ 2) = (-4) * s * (p - v) * (s ^ 2 - (p * v - p * y ^ 2 / (p - v))) / ((s + p) ^ 2 * ((s + v) ^ 2 + y ^ 2)) := by
  subst ef12
  field_simp
  ring

end InterfaceReflectancesOfATransparentCoating
